import Mathlib

/-!
# Perturbed rovibrational lines: sensitivity of the coupling element and the R–P combination difference

In an isolated molecule, a bright upper level is coupled to a dark one (no transition moment) of the same angular momentum quantum number J and symmetry. The coupling element has modulus W. Absorption from one lower level then gives two resolved lines, separated by S. For weak-field electric dipole absorption in an optically thin sample, W = S·√y/(1 + y). Here y = I₊/I₋ > 0 is the ratio of the reduced intensities (integrated absorption coefficient divided by wavenumber) of the higher and lower wavenumber lines. The derivative is taken with respect to y at fixed S, and log is the natural logarithm.

The lower levels are unperturbed, with term values B″J″(J″ + 1), where B″ is their rotational constant. The real variable n stands for the upper quantum number J. An upper level is reached by an R line from J″ = n − 1 and a P line from J″ = n + 1.
-/

open Real

namespace PerturbedRovibrationalLinesSensitivityOfThe

/-- For a positive intensity ratio y, the derivative of ln(W/S) = ln(√y/(1 + y)) with respect to y, multiplied by y, equals (1 − y)/(2(1 + y)). -/
theorem log_sensitivity_of_coupling_to_intensity_ratio (y : ℝ) (hy : 0 < y) :
    y * deriv (fun y ↦ log (√y / (1 + y))) y = (1 - y) / (2 * (1 + y)) := by
  have hder : HasDerivAt (fun y ↦ log (√y / (1 + y))) _ y :=
    (((hasDerivAt_id' _).sqrt (by positivity)).fun_div ((hasDerivAt_id' _).const_add 1) (by positivity)).log (by positivity)
  rw [hder.deriv]
  field_simp
  rw [Real.sq_sqrt (by positivity)]
  ring

/-- In units of B″, the term value of the P line's lower level, J″ = n + 1, minus that of the R line's lower level, J″ = n − 1, equals 4n + 2. -/
theorem lower_term_difference_of_p_and_r_lines (n : ℝ) :
    (n + 1) * (n + 2) - (n - 1) * n = 4 * n + 2 := by
  ring

end PerturbedRovibrationalLinesSensitivityOfThe
